import Mathlib

/-!
# Placzek correction for neutron self scattering: algebra and calculus steps

A neutron (mass m, wavenumber k, energy E) scatters once, in the Born approximation, from a harmonic cubic crystal whose nuclei have mass M, mean kinetic energy K and mean square scattering length b². Symbols: u = m/M; kap = K/E; qq = 2(1 − cos θ) for scattering angle θ; x is the neutron's energy loss divided by E. At fixed angle the momentum transfer ħQ obeys Q²/k² = 2 − x − (2 − qq)√(1 − x).

A detector of efficiency (k/k′)^p, with k′ the final wavenumber, records the self scattering b²(1 + P). To first order in u, dropping terms containing (phonon energy/E)², the Placzek correction is P = −u(1 − p/2)·qq + (u·kap/3)(1 − p(2 − p)·qq/2), and the total self cross-section is σ = 4πb²(1 + u·kap/3)/(1 + u)². These expressions are taken as given.
-/

open Real

namespace PlaczekCorrectionForNeutronSelfScattering

/-- At fixed scattering angle with qq > 0, the derivative of Q²/k² with respect to the fractional energy loss x is −qq/2 at x = 0. -/
theorem slope_of_squared_momentum_transfer_at_zero_energy_loss (qq : ℝ) (hqq : 0 < qq) :
    deriv (fun x ↦ 2 - x - (2 - qq) * √(1 - x)) 0 = (-qq) / 2 := by
  have hder : HasDerivAt (fun x ↦ 2 - x - (2 - qq) * √(1 - x)) _ 0 :=
    ((hasDerivAt_id' _).const_sub 2).fun_sub ((((hasDerivAt_id' _).const_sub 1).sqrt (by positivity)).const_mul (2 - qq))
  rw [hder.deriv]
  ring

/-- For a black detector (p = 0), the first-order expression for the Placzek correction reduces to the recoil term −u·qq plus the kinetic term u·kap/3. -/
theorem black_detector_correction_eq_recoil_plus_kinetic_term (u kap qq : ℝ) (hu : 0 < u) (hkap : 0 < kap) (hqq : 0 < qq) :
    (-u) * (1 - 0 / 2) * qq + u * kap / 3 * (1 - 0 * (2 - 0) * qq / 2) = (-u) * qq + u * kap / 3 := by
  ring

/-- At fixed kap, the expression (1 + u·kap/3)/(1 + u)² for σ/(4πb²) has derivative −2 + kap/3 with respect to the mass ratio u at u = 0. -/
theorem slope_of_total_cross_section_at_zero_mass_ratio (kap : ℝ) (hkap : 0 < kap) (hne : (1 + 0) ^ 2 ≠ 0) :
    deriv (fun u ↦ (1 + u * kap / 3) / (1 + u) ^ 2) 0 = (-2) + kap / 3 := by
  have hder : HasDerivAt (fun u ↦ (1 + u * kap / 3) / (1 + u) ^ 2) _ 0 :=
    ((((hasDerivAt_id' _).mul_const kap).div_const 3).const_add 1).fun_div (((hasDerivAt_id' _).const_add 1).fun_pow 2) (by positivity)
  rw [hder.deriv]
  ring

end PlaczekCorrectionForNeutronSelfScattering
